import Mathlib

/-!
# Phonon Poiseuille flow in a slab: drift, wall slip and the narrow-slab expansion

A constant temperature gradient G drives a steady heat flux q along a slab of bulk conductivity k. Phonons move in independent layers, departures from equilibrium are small, and the walls scatter diffusely. Momentum-conserving normal collisions dominate and relax the phonons to a drifting Bose distribution. The flux then obeys the Guyer–Krumhansl equation q − ℓ²q″ = −kG, with primes denoting derivatives across the slab. Without wall slip, the effective conductivity is k(1 − tanh(ξ)/ξ), where ξ = d_s/(2ℓ).

E_s is the phonon energy ħω, p_s its momentum component along the drift, w_s the drift velocity, and T_s the thermal energy k_B·T. d_s is the full slab width, y_s the transverse coordinate measured from the midplane, l_s the length ℓ over which momentum diffuses before resistive collisions destroy it, and b_s the slip length. All but w_s and y_s are taken positive.
-/

open Real

namespace PhononPoiseuilleFlowInASlab

/-- At zero drift, the derivative of the drifting Bose occupation 1/(exp((E_s − p_s·w_s)/T_s) − 1) with respect to w_s equals p_s·T_s/E_s times the derivative of the undrifted occupation with respect to T_s. -/
theorem bose_drift_derivative_eq_scaled_temperature_derivative (E_s p_s T_s : ℝ) (hE_s : 0 < E_s) (hp_s : 0 < p_s) (hT_s : 0 < T_s)
    (hne : exp ((E_s - p_s * 0) / T_s) - 1 ≠ 0) (hne1 : exp (E_s / T_s) - 1 ≠ 0) :
    deriv (fun w_s ↦ 1 / (exp ((E_s - p_s * w_s) / T_s) - 1)) 0 = p_s * T_s / E_s * deriv (fun T_s ↦ 1 / (exp (E_s / T_s) - 1)) T_s := by
  have hder1 : HasDerivAt (fun w_s ↦ 1 / (exp ((E_s - p_s * w_s) / T_s) - 1)) _ 0 :=
    (hasDerivAt_const _ 1).fun_div (((((hasDerivAt_id' _).const_mul p_s).const_sub E_s).div_const T_s).exp.sub_const 1) (by positivity)
  have hder2 : HasDerivAt (fun T_s ↦ 1 / (exp (E_s / T_s) - 1)) _ T_s :=
    (hasDerivAt_const _ 1).fun_div (((hasDerivAt_const _ E_s).fun_div (hasDerivAt_id' _) (by positivity)).exp.sub_const 1) hne1
  rw [hder1.deriv, hder2.deriv]
  grind

/-- With ξ = d_s/(2·l_s), the two terms ξ²/3 − 2ξ⁴/15 of the narrow-slab series for the ratio of effective to bulk conductivity equal the Poiseuille ratio d_s²/(12·l_s²) times the correction factor 1 − d_s²/(10·l_s²). -/
theorem narrow_slab_two_term_series_factorization (d_s l_s : ℝ) (hd_s : 0 < d_s) (hl_s : 0 < l_s) :
    (d_s / (2 * l_s)) ^ 2 / 3 - 2 * (d_s / (2 * l_s)) ^ 4 / 15 = d_s ^ 2 / (12 * l_s ^ 2) * (1 - d_s ^ 2 / (10 * l_s ^ 2)) := by
  ring

/-- The normalized flux profile q/(−kG) = 1 − cosh(y_s/l_s)/(cosh ξ + (b_s/l_s)·sinh ξ), with ξ = d_s/(2·l_s), satisfies the slip condition at the wall y_s = d_s/2: its value there equals −b_s times its derivative with respect to y_s. -/
theorem flux_profile_satisfies_slip_condition_at_upper_wall (d_s l_s b_s : ℝ) (hd_s : 0 < d_s) (hl_s : 0 < l_s) (hb_s : 0 < b_s) :
    1 - cosh (d_s / 2 / l_s) / (cosh (d_s / (2 * l_s)) + b_s / l_s * sinh (d_s / (2 * l_s))) = (-b_s) * deriv (fun y_s ↦ 1 - cosh (y_s / l_s) / (cosh (d_s / (2 * l_s)) + b_s / l_s * sinh (d_s / (2 * l_s)))) (d_s / 2) := by
  have hder : HasDerivAt (fun y_s ↦ 1 - cosh (y_s / l_s) / (cosh (d_s / (2 * l_s)) + b_s / l_s * sinh (d_s / (2 * l_s)))) _ (d_s / 2) :=
    (((hasDerivAt_id' _).div_const l_s).cosh.div_const (cosh (d_s / (2 * l_s)) + b_s / l_s * sinh (d_s / (2 * l_s)))).const_sub 1
  rw [hder.deriv]
  field_simp
  ring

end PhononPoiseuilleFlowInASlab
